import Mathlib

/-!
# Change of the d-band centre with coordination and bond length

The d states of an atom are modelled as a rectangular band, evenly spread in energy and filled up to the Fermi level. The occupied fraction f of these states is held fixed. The atom has Z nearest neighbours, all at distance r, and Z is treated as continuous. The bandwidth is taken to be proportional to √Z and to r⁻⁵, and it equals W for a reference atom with Z1 neighbours at distance r1. DD is the energy of the band centre minus the Fermi level, so it is negative when the centre lies below the Fermi level. In this model DD = −(f − 1/2)·W·√(Z/Z1)·(r1/r)⁵.
-/

open Real

namespace ChangeOfTheDBandCentre

/-- At fixed filling and neighbour distance, the derivative of the d-band centre, measured from the Fermi level, with respect to the number of neighbours Z is DD/(2Z). -/
theorem deriv_d_band_centre_wrt_neighbour_number (f W Z Z1 r r1 DD : ℝ) (hf : 0 < f) (hW : 0 < W) (hZ : 0 < Z) (hZ1 : 0 < Z1) (hr : 0 < r)
    (hr1 : 0 < r1) (eDD : DD = (-(f - 1 / 2)) * W * √(Z / Z1) * (r1 / r) ^ 5) :
    deriv (fun Z ↦ (-(f - 1 / 2)) * W * √(Z / Z1) * (r1 / r) ^ 5) Z = DD / (2 * Z) := by
  subst eDD
  have hder : HasDerivAt (fun Z ↦ (-(f - 1 / 2)) * W * √(Z / Z1) * (r1 / r) ^ 5) _ Z :=
    ((((hasDerivAt_id' _).div_const Z1).sqrt (by positivity)).const_mul ((-(f - 1 / 2)) * W)).mul_const ((r1 / r) ^ 5)
  rw [hder.deriv]
  grind

/-- At fixed filling and number of neighbours, the derivative of the d-band centre, measured from the Fermi level, with respect to the neighbour distance r is −5·DD/r. -/
theorem deriv_d_band_centre_wrt_neighbour_distance (f W Z Z1 r r1 DD : ℝ) (hf : 0 < f) (hW : 0 < W) (hZ : 0 < Z) (hZ1 : 0 < Z1) (hr : 0 < r)
    (hr1 : 0 < r1) (eDD : DD = (-(f - 1 / 2)) * W * √(Z / Z1) * (r1 / r) ^ 5) :
    deriv (fun r ↦ (-(f - 1 / 2)) * W * √(Z / Z1) * (r1 / r) ^ 5) r = (-5) * DD / r := by
  subst eDD
  have hder : HasDerivAt (fun r ↦ (-(f - 1 / 2)) * W * √(Z / Z1) * (r1 / r) ^ 5) _ r :=
    (((hasDerivAt_const _ r1).fun_div (hasDerivAt_id' _) (by positivity)).fun_pow 5).const_mul ((-(f - 1 / 2)) * W * √(Z / Z1))
  rw [hder.deriv]
  ring

end ChangeOfTheDBandCentre
